import Mathlib

/-!
# Slow-channel energy in terms of the mean speed for vibrational relaxation in N₂–N₂ collisions

Two N₂ molecules collide along a line; one is a harmonic oscillator, the other rigid. Relaxation releases one vibrational quantum dd = ħω, raising the relative speed from v₂ (slow channel) to v₁ (fast channel). The reduced mass of the collision is ms, and vv = (v₁ + v₂)/2 is the mean speed. Energy conservation, taken as a premise, gives v₁ − v₂ = dd/(ms·vv), so v₂ = vv − dd/(2·ms·vv).

Landau's exponent for the transition probability contains the mean speed. The thermal average over the slow-channel kinetic energy E₂ = ms·v₂²/2 is therefore rewritten in the variable en = ms·vv²/2, the kinetic energy at the mean speed. The theorems give the algebra and the derivative for this change of variable. The quantities ms, vv, dd and en are all positive.
-/

open Real

namespace SlowChannelEnergyInTermsOf

/-- The kinetic energy at the slow-channel speed vv − dd/(2·ms·vv) equals ε − dd/2 + dd²/(16ε), where ε = ms·vv²/2 is the kinetic energy at the mean speed. -/
theorem slow_channel_energy_in_terms_of_mean_speed (ms vv dd : ℝ) (hms : 0 < ms) (hvv : 0 < vv) (hdd : 0 < dd) :
    ms / 2 * (vv - dd / (2 * ms * vv)) ^ 2 = ms * vv ^ 2 / 2 - dd / 2 + dd ^ 2 / (16 * ms * vv ^ 2 / 2) := by
  field_simp
  ring

/-- The derivative of the slow-channel energy E₂ = en − dd/2 + dd²/(16·en) with respect to en, the kinetic energy at the mean speed, is 1 − (dd/(4·en))². -/
theorem deriv_slow_channel_energy_wrt_mean_speed_energy (en dd : ℝ) (hen : 0 < en) (hdd : 0 < dd) :
    deriv (fun en ↦ en - dd / 2 + dd ^ 2 / (16 * en)) en = 1 - (dd / (4 * en)) ^ 2 := by
  have hder : HasDerivAt (fun en ↦ en - dd / 2 + dd ^ 2 / (16 * en)) _ en :=
    ((hasDerivAt_id' _).sub_const (dd / 2)).fun_add ((hasDerivAt_const _ (dd ^ 2)).fun_div ((hasDerivAt_id' _).const_mul 16) (by positivity))
  rw [hder.deriv]
  ring

end SlowChannelEnergyInTermsOf
